import Mathlib

/-!
# Outflow and thinning of a liquid film on a spinning wafer

A Newtonian liquid film of uniform thickness wets a flat, horizontal wafer that rotates at constant angular speed. Viscous shear balances the centrifugal force; inertia and the Coriolis force are neglected. The gas above has uniform pressure and exerts no shear on the film. Evaporation is left out of the thinning law considered here.

In the flow profile, r is the distance from the rotation axis, z the height above the wafer, hh the film thickness, w the angular speed and nus the kinematic viscosity. The radial velocity is w²·r/nus·(hh·z − z²/2).

In the thinning law, t is the time since the start, H0 the thickness at t = 0, and hspin the thickness at time t. The coefficient aa stands for 2·w²/(3·nus).
-/

open Real

namespace OutflowAndThinningOfALiquid

/-- The derivative of the radial velocity with respect to the height z is zero at the free surface, z = hh. -/
theorem radial_velocity_gradient_zero_at_free_surface (r hh w nus : ℝ) (hr : 0 < r) (hhh : 0 < hh) (hw : 0 < w) (hnus : 0 < nus) :
    deriv (fun z ↦ w ^ 2 * r / nus * (hh * z - z ^ 2 / 2)) hh = 0 := by
  have hder : HasDerivAt (fun z ↦ w ^ 2 * r / nus * (hh * z - z ^ 2 / 2)) _ hh :=
    (((hasDerivAt_id' _).const_mul hh).fun_sub (((hasDerivAt_id' _).fun_pow 2).div_const 2)).const_mul (w ^ 2 * r / nus)
  rw [hder.deriv]
  ring

/-- The film thickness H0/√(1 + 2·aa·H0²·t) decreases at the rate aa·hspin³, so it satisfies the thinning equation for spinning without evaporation. -/
theorem spin_only_thickness_satisfies_thinning_equation (t aa H0 hspin : ℝ) (ht : 0 < t) (haa : 0 < aa) (hH0 : 0 < H0)
    (ehspin : hspin = H0 / √(1 + 2 * aa * H0 ^ 2 * t)) :
    deriv (fun t ↦ H0 / √(1 + 2 * aa * H0 ^ 2 * t)) t = (-aa) * hspin ^ 3 := by
  subst ehspin
  have hder : HasDerivAt (fun t ↦ H0 / √(1 + 2 * aa * H0 ^ 2 * t)) _ t :=
    (hasDerivAt_const _ H0).fun_div ((((hasDerivAt_id' _).const_mul (2 * aa * H0 ^ 2)).const_add 1).sqrt (by positivity)) (by positivity)
  rw [hder.deriv]
  ring

end OutflowAndThinningOfALiquid
